import Mathlib

/-!
# Blade test of a wafer bond: gap shape, energy release rate and gap reflectance

A blade of thickness d holds two bonded wafers apart, with a crack of length Lc from the blade contact to the tip. The wafers are slender, linear elastic beams, clamped with zero slope at the tip and pushed apart by equal and opposite forces Pf per unit width. D1 and D2 are their bending stiffnesses per unit width, De = D1·D2/(D1 + D2), and z is the distance from the tip.

For the optics, light of wavelength λ falls normally on a locally parallel gap of width u and refractive index 1 between solids with real indices above 1. Reflections from the outer faces are left out. The amplitude reflection coefficients at the two sides of the gap have opposite signs; ra and rb are their magnitudes. cc is −cos(4πu/λ), taken where it is positive.
-/

open Real

namespace BladeTestOfAWaferBond

/-- The deflections of the two wafers at distance z from the tip add up to a gap that depends only on the blade thickness and on z/Lc. The two bending stiffnesses cancel. -/
theorem sum_of_deflections_eq_gap_shape (z Lc d D1 D2 De Pf : ℝ) (hz : 0 < z) (hLc : 0 < Lc) (hd : 0 < d) (hD1 : 0 < D1)
    (hD2 : 0 < D2) (eDe : De = D1 * D2 / (D1 + D2)) (ePf : Pf = 3 * De * d / Lc ^ 3) :
    Pf * z ^ 2 * (3 * Lc - z) / (6 * D1) + Pf * z ^ 2 * (3 * Lc - z) / (6 * D2) = d / 2 * (z / Lc) ^ 2 * (3 - z / Lc) := by
  subst ePf eDe
  field_simp
  ring

/-- At fixed blade opening, the negative derivative of the bending energy per unit width with respect to crack length is 9·De·d²/(2·Lc⁴). -/
theorem energy_release_rate_eq_neg_deriv_bending_energy (Lc d D1 D2 De : ℝ) (hLc : 0 < Lc) (hd : 0 < d) (hD1 : 0 < D1) (hD2 : 0 < D2)
    (eDe : De = D1 * D2 / (D1 + D2)) :
    -deriv (fun Lc ↦ 3 * (D1 * D2 / (D1 + D2)) * d ^ 2 / (2 * Lc ^ 3)) Lc = 9 * De * d ^ 2 / (2 * Lc ^ 4) := by
  subst eDe
  have hder : HasDerivAt (fun Lc ↦ 3 * (D1 * D2 / (D1 + D2)) * d ^ 2 / (2 * Lc ^ 3)) _ Lc :=
    (hasDerivAt_const _ (3 * (D1 * D2 / (D1 + D2)) * d ^ 2)).fun_div (((hasDerivAt_id' _).fun_pow 3).const_mul 2) (by positivity)
  rw [hder.deriv]
  field_simp
  ring

/-- Half of De times the square of the wafers' relative curvature at the tip, 3·d/Lc², equals the energy release rate 9·De·d²/(2·Lc⁴). -/
theorem energy_release_rate_from_tip_curvature (Lc d D1 D2 De : ℝ) (hLc : 0 < Lc) (hd : 0 < d) (hD1 : 0 < D1) (hD2 : 0 < D2)
    (eDe : De = D1 * D2 / (D1 + D2)) :
    De * (3 * d / Lc ^ 2) ^ 2 / 2 = 9 * De * d ^ 2 / (2 * Lc ^ 4) := by
  subst eDe
  ring

/-- This gives the derivative of the gap's reflectance with respect to cc, the negative cosine of the phase, in closed form. -/
theorem deriv_gap_reflectance_wrt_neg_cos_phase (ra rb cc : ℝ) (hra : 0 < ra) (hrb : 0 < rb) (hcc : 0 < cc) :
    deriv (fun cc ↦ (ra ^ 2 + rb ^ 2 + 2 * ra * rb * cc) / (1 + ra ^ 2 * rb ^ 2 + 2 * ra * rb * cc)) cc = 2 * ra * rb * (1 - ra ^ 2) * (1 - rb ^ 2) / (1 + ra ^ 2 * rb ^ 2 + 2 * ra * rb * cc) ^ 2 := by
  have hder : HasDerivAt (fun cc ↦ (ra ^ 2 + rb ^ 2 + 2 * ra * rb * cc) / (1 + ra ^ 2 * rb ^ 2 + 2 * ra * rb * cc)) _ cc :=
    (((hasDerivAt_id' _).const_mul (2 * ra * rb)).const_add (ra ^ 2 + rb ^ 2)).fun_div (((hasDerivAt_id' _).const_mul (2 * ra * rb)).const_add (1 + ra ^ 2 * rb ^ 2)) (by positivity)
  rw [hder.deriv]
  ring

end BladeTestOfAWaferBond
